import Mathlib

/-!
# Step response and two-tap eye-height gain of a single-pole link

A voltage source drives a pad through a series resistance r1. The pad has capacitance cc to ground and a termination resistance r2 to a constant reference potential, from which voltages are measured. All elements are linear and constant, giving the time constant τ = r1·r2·cc/(r1 + r2). The symbol vs is a constant source voltage, and t is the time since it was applied to the pad at zero voltage.

For data transmission, arbitrary sequences of bits ±1 of duration T are sampled at the end of each bit, and q = exp(−T/τ) is the decay factor over one bit. The source is peak-limited, and full eye heights are relative to the pad level under constant peak drive. The eye heights, taken as given here, are 2(1 − 2q) without equalisation and 2(1 − q)/(1 + q) with transmitter taps 1/(1 + q) and −q/(1 + q).
-/

open Real

namespace StepResponseAndTwoTapEye

/-- For positive t, r1, r2, cc and vs, the pad voltage v(t) = r2/(r1 + r2)·vs·(1 − exp(−t/τ)) satisfies cc·dv/dt = (vs − v)/r1 − v/r2. The current into the capacitance equals the current from the driver less the current into the termination. -/
theorem step_response_satisfies_pad_current_balance (t r1 r2 cc vs : ℝ) (ht : 0 < t) (hr1 : 0 < r1) (hr2 : 0 < r2) (hcc : 0 < cc)
    (hvs : 0 < vs) :
    cc * deriv (fun t ↦ r2 / (r1 + r2) * vs * (1 - exp ((-t) * (r1 + r2) / (r1 * r2 * cc)))) t = (vs - r2 / (r1 + r2) * vs * (1 - exp ((-t) * (r1 + r2) / (r1 * r2 * cc)))) / r1 - r2 / (r1 + r2) * vs * (1 - exp ((-t) * (r1 + r2) / (r1 * r2 * cc))) / r2 := by
  have hder : HasDerivAt (fun t ↦ r2 / (r1 + r2) * vs * (1 - exp ((-t) * (r1 + r2) / (r1 * r2 * cc)))) _ t :=
    ((((hasDerivAt_id' _).fun_neg.mul_const (r1 + r2)).div_const (r1 * r2 * cc)).exp.const_sub 1).const_mul (r2 / (r1 + r2) * vs)
  rw [hder.deriv]
  field_simp
  ring

/-- For q > 0, the two-tap eye height 2(1 − q)/(1 + q) minus the unequalised eye height 2(1 − 2q) equals 4q²/(1 + q). -/
theorem two_tap_minus_unequalised_eye_height (q : ℝ) (hq : 0 < q) :
    2 * (1 - q) / (1 + q) - 2 * (1 - 2 * q) = 4 * q ^ 2 / (1 + q) := by
  field_simp
  ring

end StepResponseAndTwoTapEye
